import Mathlib

/-!
# Heating of electrons in a uniform electric field: algebra of the energy balance

A uniform, nondegenerate gas of electrons of charge −q in a parabolic band is heated by a constant electric field E and passes energy to a lattice at temperature T_L. The mobility is μ₀T_L/T_e, where T_e is the electron temperature; μ₀ and the energy relaxation time τ_e are constant. Drift energy and inertia are neglected. With θ = T_e/T_L, the energy balance reads

τ_e dθ/dt = x²/θ − (θ − 1),

where x = E/E_c and E_c² = 3k_BT_L/(2qμ₀τ_e). The stationary value θ∞ satisfies x² = θ∞(θ∞ − 1).

In the theorems, th is the reduced temperature θ and a is its stationary value θ∞. Thus a(a − 1) is x², and a(a − 1)/th − (th − 1) is the reduced heating rate τ_e dθ/dt.
-/

open Real

namespace HeatingOfElectronsInAUniform

/-- For positive θ and θ∞, the reduced heating rate θ∞(θ∞ − 1)/θ − (θ − 1), the input from the field minus the loss to the lattice, equals (θ∞ − θ)(θ + θ∞ − 1)/θ. -/
theorem heating_rate_factorization (th a : ℝ) (hth : 0 < th) (ha : 0 < a) :
    a * (a - 1) / th - (th - 1) = (a - th) * (th + a - 1) / th := by
  field_simp
  ring

/-- For θ∞ > 0, the derivative of the reduced heating rate with respect to θ, taken at θ = θ∞, is −(2θ∞ − 1)/θ∞. -/
theorem heating_rate_slope_at_stationary_temperature (a : ℝ) (ha : 0 < a) :
    deriv (fun th ↦ a * (a - 1) / th - (th - 1)) a = (-(2 * a - 1)) / a := by
  have hder : HasDerivAt (fun th ↦ a * (a - 1) / th - (th - 1)) _ a :=
    ((hasDerivAt_const _ (a * (a - 1))).fun_div (hasDerivAt_id' _) (by positivity)).fun_sub ((hasDerivAt_id' _).sub_const 1)
  rw [hder.deriv]
  field_simp
  ring

/-- For positive θ and θ∞ and nonzero denominators, the reciprocal θ/((θ∞ − θ)(θ + θ∞ − 1)) of the reduced heating rate has the partial fraction form [θ∞/(θ∞ − θ) − (θ∞ − 1)/(θ + θ∞ − 1)]/(2θ∞ − 1). -/
theorem reciprocal_heating_rate_partial_fractions (th a : ℝ) (hth : 0 < th) (ha : 0 < a) (hne : (a - th) * (th + a - 1) ≠ 0)
    (hne1 : 2 * a - 1 ≠ 0) (hne2 : a - th ≠ 0) (hne3 : th + a - 1 ≠ 0) :
    th / ((a - th) * (th + a - 1)) = (a / (a - th) - (a - 1) / (th + a - 1)) / (2 * a - 1) := by
  grind

end HeatingOfElectronsInAUniform
